import Mathlib

/-!
# Steady state and settling time of a continuously fed alloy source

A well-mixed pool of a binary alloy A–B evaporates without return flux while feed of constant composition arrives at a constant rate. The number of atoms in the pool and the relative volatility stay constant. All fractions are atomic fractions.

x is the A fraction of the pool and f that of the feed. kA and kB1 are the rate coefficients of A and B: the atoms leaving per area and time, divided by the component's fraction in the pool. Z = kA/kB1 is the relative volatility, and the vapour has the A fraction Z·x/(1 − x + Z·x). D stands for f + Z·(1 − f), and xs = f/D is the steady-state A fraction of the pool. The coefficient b = (Z − 1)·D/Z is defined so that 1 − x + Z·x = (Z/D)·(1 + b·(x − xs)). Small deviations from xs decay with a time constant that is Z/D² times the residence time (atoms in the pool divided by atoms fed per time).
-/

open Real

namespace SteadyStateAndSettlingTimeOf

/-- The vapour fraction of A written with the relative volatility kA/kB1 equals the share of A in the total evaporation flux. -/
theorem vapour_fraction_eq_flux_share (x kA kB1 : ℝ) (hx : 0 < x) (hkA : 0 < kA) (hkB1 : 0 < kB1)
    (hne : 1 - x + kA / kB1 * x ≠ 0) (hne1 : kA * x + kB1 * (1 - x) ≠ 0) :
    kA / kB1 * x / (1 - x + kA / kB1 * x) = kA * x / (kA * x + kB1 * (1 - x)) := by
  grind

/-- When the pool has the A fraction xs = f/D, the A fraction of the vapour equals that of the feed. -/
theorem vapour_fraction_at_steady_state_eq_feed_fraction (f Z D xs : ℝ) (hf : 0 < f) (hZ : 0 < Z) (hne : D ≠ 0) (hne1 : 1 - xs + Z * xs ≠ 0)
    (eD : D = f + Z * (1 - f)) (exs : xs = f / D) :
    Z * xs / (1 - xs + Z * xs) = f := by
  subst exs eD
  grind

/-- At the pool fraction xs = f/D, the ratio of A to B atoms in the pool is the ratio in the feed divided by Z. -/
theorem steady_state_pool_ratio (f Z D xs : ℝ) (hf : 0 < f) (hZ : 0 < Z) (hne : D ≠ 0) (hne1 : 1 - xs ≠ 0)
    (hne2 : Z * (1 - f) ≠ 0) (eD : D = f + Z * (1 - f)) (exs : xs = f / D) :
    xs / (1 - xs) = f / (Z * (1 - f)) := by
  subst exs eD
  grind

/-- The derivative of the vapour's A fraction with respect to the pool's A fraction, taken at xs, is D²/Z. -/
theorem deriv_vapour_fraction_at_steady_state (f Z D xs : ℝ) (hf : 0 < f) (hZ : 0 < Z) (hne : D ≠ 0) (hne1 : 1 - xs + Z * xs ≠ 0)
    (eD : D = f + Z * (1 - f)) (exs : xs = f / D) :
    deriv (fun x ↦ Z * x / (1 - x + Z * x)) xs = D ^ 2 / Z := by
  subst exs eD
  have hder : HasDerivAt (fun x ↦ Z * x / (1 - x + Z * x)) _ (f / (f + Z * (1 - f))) :=
    ((hasDerivAt_id' _).const_mul Z).fun_div (((hasDerivAt_id' _).const_sub 1).fun_add ((hasDerivAt_id' _).const_mul Z)) (by positivity)
  rw [hder.deriv]
  grind

/-- For a pool charged with feed alloy, the initial deviation f − xs multiplied by b equals f·(1 − f)·(Z − 1)²/Z. -/
theorem nonlinearity_parameter_for_feed_alloy_charge (f Z D b xs : ℝ) (hf : 0 < f) (hZ : 0 < Z) (hne : D ≠ 0) (eD : D = f + Z * (1 - f))
    (eb : b = (Z - 1) * D / Z) (exs : xs = f / D) :
    b * (f - xs) = f * (1 - f) * (Z - 1) ^ 2 / Z := by
  subst exs eb eD
  field_simp
  ring

/-- At the feed fraction f = √Z/(1 + √Z), the ratio Z/D² of the time constant to the residence time is 1. -/
theorem time_constant_ratio_eq_one_at_special_feed_fraction (Z : ℝ) (hZ : 0 < Z) (hne : (√Z / (1 + √Z) + Z * (1 - √Z / (1 + √Z))) ^ 2 ≠ 0) :
    Z / (√Z / (1 + √Z) + Z * (1 - √Z / (1 + √Z))) ^ 2 = 1 := by
  grind

/-- At fixed feed fraction, the derivative of the logarithm of the ratio Z/D² with respect to ln Z is (f − Z·(1 − f))/D. -/
theorem log_sensitivity_of_time_constant_ratio_to_volatility (f Z D : ℝ) (hf : 0 < f) (hZ : 0 < Z) (hne : (f + Z * (1 - f)) ^ 2 ≠ 0) (hne1 : D ≠ 0)
    (eD : D = f + Z * (1 - f)) :
    Z * deriv (fun Z ↦ log (Z / (f + Z * (1 - f)) ^ 2)) Z = (f - Z * (1 - f)) / D := by
  subst eD
  have hder : HasDerivAt (fun Z ↦ log (Z / (f + Z * (1 - f)) ^ 2)) _ Z :=
    ((hasDerivAt_id' _).fun_div ((((hasDerivAt_id' _).mul_const (1 - f)).const_add f).fun_pow 2) hne).log (by positivity)
  rw [hder.deriv]
  field_simp
  ring

end SteadyStateAndSettlingTimeOf
